import Mathlib

/-!
# Sidewall diffusion and the elongation rate of a GaP nanowire

A cylindrical gallium phosphide nanowire of constant radius r and length L grows under a catalyst droplet at its tip. Ga adatoms land uniformly on the sidewall, Js per unit area and time, diffuse along it and desorb with mean lifetime tau. The diffusion length is d = √(D·tau), so the diffusion coefficient D is d²/tau. No adatoms cross the base, at height z = 0, and the droplet at z = L absorbs every adatom that reaches it. The steady adatom density per unit sidewall area is taken as Js·tau·(1 − cosh(z/d)/cosh(L/d)). The droplet receives q adatoms from the sidewall per unit time and per unit length of its circumference, and Jt Ga atoms (net) directly per unit time and per unit area of the wire's cross-section. Each Ga atom entering the droplet adds the crystal volume V0 of one GaP pair.
-/

open Real

namespace SidewallDiffusionAndTheElongationRate

/-- The steady adatom density has zero slope along the wire at its base. -/
theorem adatom_density_slope_zero_at_base (L d tau Js : ℝ) (hL : 0 < L) (hd : 0 < d) (htau : 0 < tau) (hJs : 0 < Js) :
    deriv (fun z ↦ Js * tau * (1 - cosh (z / d) / cosh (L / d))) 0 = 0 := by
  have hder : HasDerivAt (fun z ↦ Js * tau * (1 - cosh (z / d) / cosh (L / d))) _ 0 :=
    ((((hasDerivAt_id' _).div_const d).cosh.div_const (cosh (L / d))).const_sub 1).const_mul (Js * tau)
  rw [hder.deriv]
  norm_num

/-- The steady adatom density vanishes at the tip of the wire. -/
theorem adatom_density_zero_at_tip (L d tau Js : ℝ) (hL : 0 < L) (hd : 0 < d) (htau : 0 < tau) (hJs : 0 < Js) :
    Js * tau * (1 - cosh (L / d) / cosh (L / d)) = 0 := by
  field_simp
  ring

/-- For the steady density, the diffusion flux at the tip, −D times the density gradient, equals Js·d·tanh(L/d). -/
theorem diffusion_flux_at_tip (L d tau Js q : ℝ) (hL : 0 < L) (hd : 0 < d) (htau : 0 < tau) (hJs : 0 < Js)
    (eq : q = Js * d * tanh (L / d)) :
    (-(d ^ 2 / tau)) * deriv (fun z ↦ Js * tau * (1 - cosh (z / d) / cosh (L / d))) L = q := by
  subst eq
  have hder : HasDerivAt (fun z ↦ Js * tau * (1 - cosh (z / d) / cosh (L / d))) _ L :=
    ((((hasDerivAt_id' _).div_const d).cosh.div_const (cosh (L / d))).const_sub 1).const_mul (Js * tau)
  rw [hder.deriv]
  rw [Real.tanh_eq_sinh_div_cosh]
  field_simp

/-- With q = Js·d·tanh(L/d), the crystal volume added per unit time by the direct and sidewall supplies, divided by the wire's cross-section, equals V0·(Jt + 2·Js·d·tanh(L/d)/r). -/
theorem elongation_rate_from_direct_and_sidewall_supply (L d Js r V0 Jt q : ℝ) (hL : 0 < L) (hd : 0 < d) (hJs : 0 < Js) (hr : 0 < r)
    (hV0 : 0 < V0) (hJt : 0 < Jt) (eq : q = Js * d * tanh (L / d)) :
    V0 * (π * r ^ 2 * Jt + 2 * π * r * q) / (π * r ^ 2) = V0 * (Jt + 2 * Js * d * tanh (L / d) / r) := by
  subst eq
  field_simp

/-- At a fixed height z, the derivative of the steady adatom density with respect to the wire length L is Js·tau·cosh(z/d)·sinh(L/d)/(d·cosh²(L/d)). -/
theorem deriv_adatom_density_wrt_wire_length (z L d tau Js : ℝ) (hz : 0 < z) (hL : 0 < L) (hd : 0 < d) (htau : 0 < tau) (hJs : 0 < Js) :
    deriv (fun L ↦ Js * tau * (1 - cosh (z / d) / cosh (L / d))) L = Js * tau * cosh (z / d) * sinh (L / d) / (d * (cosh (L / d)) ^ 2) := by
  have hder : HasDerivAt (fun L ↦ Js * tau * (1 - cosh (z / d) / cosh (L / d))) _ L :=
    (((hasDerivAt_const _ (cosh (z / d))).fun_div ((hasDerivAt_id' _).div_const d).cosh (by positivity)).const_sub 1).const_mul (Js * tau)
  rw [hder.deriv]
  ring

end SidewallDiffusionAndTheElongationRate
